import Mathlib

/-!
# Hole loss and dose-rate dependence of damage in an irradiated oxide

An oxide is irradiated at constant dose rate Rr. Densities are uniform and coefficients constant. Per volume and unit dose, gg electron–hole pairs escape initial recombination. Trapped holes stay for a mean time th before doing damage, and free electrons leave after a mean time te, unless the two recombine, with capture coefficient ce. pf is the steady hole density if the electron density is set to gg·Rr·te, its value without recombination. Rc0 = 1/(4·ce·gg·te·th) is the crossover dose rate.

With the electron density taken from its own balance instead, Y is the steady-state fraction of pairs that do damage, and r = Rr/Rc0. For the build-up after the beam starts, electrons are taken to follow the holes without delay: u is ce·te times the hole density, aa is the steady value of u, time is in units of th, and w = √(1 + r).
-/

open Real

namespace HoleLossAndDoseRateDependence

/-- With the electron density set to gg·Rr·te, the hole density pf makes the first-order loss and the recombination of holes add up to their generation rate gg·Rr. -/
theorem hole_balance_with_unrecombined_electron_density (ce gg te th Rr pf : ℝ) (hce : 0 < ce) (hgg : 0 < gg) (hte : 0 < te) (hth : 0 < th)
    (hRr : 0 < Rr) (epf : pf = gg * Rr * th / (1 + ce * te * gg * Rr * th)) :
    pf / th + ce * (gg * Rr * te) * pf = gg * Rr := by
  subst epf
  field_simp

/-- With the electron density set to gg·Rr·te, the fraction of generated holes that do damage is 1/(1 + Rr/(4·Rc0)). -/
theorem damage_fraction_with_unrecombined_electron_density (ce gg te th Rr Rc0 pf : ℝ) (hce : 0 < ce) (hgg : 0 < gg) (hte : 0 < te) (hth : 0 < th)
    (hRr : 0 < Rr) (eRc0 : Rc0 = 1 / (4 * ce * gg * te * th))
    (epf : pf = gg * Rr * th / (1 + ce * te * gg * Rr * th)) :
    pf / (th * gg * Rr) = 1 / (1 + Rr / (4 * Rc0)) := by
  subst epf eRc0
  field_simp

/-- For Y = 2/(1 + √(1 + r)), the damaging fraction Y and the recombining fraction r·Y²/4 add up to 1. -/
theorem damage_and_recombination_fractions_sum_to_one (r Y : ℝ) (hr : 0 < r) (eY : Y = 2 / (1 + √(1 + r))) :
    Y + r * Y ^ 2 / 4 = 1 := by
  subst eY
  grind

/-- The dose rate in units of the crossover rate is recovered from the damaging fraction as r = 4(1 − Y)/Y². -/
theorem scaled_dose_rate_from_damage_fraction (r Y : ℝ) (hr : 0 < r) (eY : Y = 2 / (1 + √(1 + r))) :
    4 * (1 - Y) / Y ^ 2 = r := by
  subst eY
  grind

/-- The local exponent −d ln Y/d ln r of the damaging fraction equals (√(1 + r) − 1)/(2√(1 + r)). -/
theorem local_exponent_of_damage_fraction (r Y : ℝ) (hr : 0 < r) (eY : Y = 2 / (1 + √(1 + r))) :
    (-r) * deriv (fun r ↦ 2 / (1 + √(1 + r))) r / Y = (√(1 + r) - 1) / (2 * √(1 + r)) := by
  subst eY
  have hder : HasDerivAt (fun r ↦ 2 / (1 + √(1 + r))) _ r :=
    (hasDerivAt_const _ 2).fun_div ((((hasDerivAt_id' _).const_add 1).sqrt (by positivity)).const_add 1) (by positivity)
  rw [hder.deriv]
  grind

/-- The scaled rate at which holes are generated and not recombined, aa(1 + aa)/(1 + u), less its steady value aa, is divided by the rate of change of u. Where that rate of change is nonzero, the quotient is aa/(1 + aa + u). -/
theorem excess_damage_per_change_of_hole_density (u aa : ℝ) (hu : 0 < u) (haa : 0 < aa) (hne : aa * (1 + aa) / (1 + u) - u ≠ 0) :
    (aa * (1 + aa) / (1 + u) - aa) / (aa * (1 + aa) / (1 + u) - u) = aa / (1 + aa + u) := by
  grind

/-- With the steady scaled hole density aa written as (w − 1)/2, the ratio (1 + 2·aa)/(1 + aa) equals 2w/(1 + w). -/
theorem steady_density_ratio_in_terms_of_root (w : ℝ) (hw : 0 < w) (hne : 1 + (w - 1) / 2 ≠ 0) :
    (1 + 2 * (w - 1) / 2) / (1 + (w - 1) / 2) = 2 * w / (1 + w) := by
  grind

end HoleLossAndDoseRateDependence
